import Mathlib

/-!
# The silt density index and the cake-filtration law

Filtering volume v (also v1, v2) at constant pressure difference dps takes time a·v + b·v². The silt density index is proportional to P = 1 − ti/tf, where ti and tf are the durations of two samples of volume v0 starting at times t = 0 and Ts.

The cake model assumes Darcy flow, a rigid cake and complete particle retention: mus is viscosity, ks cake permeability, Rs membrane resistance, As membrane area, Js flux towards the membrane, x distance from it, pf the feed's solids volume fraction, pf + gap the cake's, and chis = pf/gap cake volume per filtrate volume. Then a = mus·Rs/(As·dps) and b = mus·chis/(2·ks·As²·dps).

Further, vp is a volume filtered beforehand, eta the coefficient of a quartic perturbation of the time curve, ths = Ts/(a·v0), and y the cake-to-membrane resistance ratio at Ts. All variables are positive.
-/

open Real

namespace TheSiltDensityIndexAndThe

/-- Under the filtration law, the times to collect the volumes v2 and v1 differ by (v2 − v1)·(a + b·(v1 + v2)). -/
theorem time_between_two_filtrate_volumes (a b v1 v2 : ℝ) (ha : 0 < a) (hb : 0 < b) (hv1 : 0 < v1) (hv2 : 0 < v2) :
    a * v2 + b * v2 ^ 2 - (a * v1 + b * v1 ^ 2) = (v2 - v1) * (a + b * (v1 + v2)) := by
  ring

/-- The square of a + 2·b·v, the slope of the filtration curve at volume v, equals a² plus 4·b times the time needed to collect v. -/
theorem squared_slope_linear_in_filtration_time (a b v : ℝ) (ha : 0 < a) (hb : 0 < b) (hv : 0 < v) :
    (a + 2 * b * v) ^ 2 = a ^ 2 + 4 * b * (a * v + b * v ^ 2) := by
  ring

/-- A sample of volume v0 that starts after a volume v has passed takes 2·b·v0·v longer than the first sample of the same volume. -/
theorem second_sample_delay_proportional_to_filtered_volume (a b v0 v : ℝ) (ha : 0 < a) (hb : 0 < b) (hv0 : 0 < v0) (hv : 0 < v) :
    a * (v + v0) + b * (v + v0) ^ 2 - (a * v + b * v ^ 2) - (a * v0 + b * v0 ^ 2) = 2 * b * v0 * v := by
  ring

/-- The plugging fraction P = 1 − (a + b·v0)/(√(a² + 4·b·Ts) + b·v0) equals (√(a² + 4·b·Ts) − a)/(√(a² + 4·b·Ts) + b·v0). -/
theorem plugging_fraction_as_single_quotient (a b v0 Ts : ℝ) (ha : 0 < a) (hb : 0 < b) (hv0 : 0 < v0) (hTs : 0 < Ts) :
    1 - (a + b * v0) / (√(a ^ 2 + 4 * b * Ts) + b * v0) = (√(a ^ 2 + 4 * b * Ts) - a) / (√(a ^ 2 + 4 * b * Ts) + b * v0) := by
  field_simp
  ring

/-- For the pressure profile mus·Js·(Rs + x/ks) in the cake, ks/mus times the derivative of the pressure with respect to x equals the flux Js. -/
theorem linear_pressure_profile_satisfies_darcy_law (x mus ks Rs Js : ℝ) (hx : 0 < x) (hmus : 0 < mus) (hks : 0 < ks) (hRs : 0 < Rs)
    (hJs : 0 < Js) :
    ks / mus * deriv (fun x ↦ mus * Js * (Rs + x / ks)) x = Js := by
  have hder : HasDerivAt (fun x ↦ mus * Js * (Rs + x / ks)) _ x :=
    (((hasDerivAt_id' _).div_const ks).const_add Rs).const_mul (mus * Js)
  rw [hder.deriv]
  field_simp

/-- If the cake surface advances at speed (pf/gap)·Js, the solid volume crossing it per unit area and time equals the solid volume stored in new cake of solids fraction pf + gap. -/
theorem cake_growth_speed_satisfies_solids_balance (Js pf gap : ℝ) (hJs : 0 < Js) (hpf : 0 < pf) (hgap : 0 < gap) :
    pf * (Js + pf / gap * Js) = (pf + gap) * (pf / gap) * Js := by
  field_simp
  ring

/-- With the cake-model values of a and b, the thickness L = ks·Rs·(√(1 + 4·b·t/a²) − 1) has time derivative chis·dps/(mus·(Rs + L/ks)), which is chis times the flux through membrane and cake. The denominator is assumed nonzero. -/
theorem cake_thickness_satisfies_growth_equation (t mus ks Rs chis dps As : ℝ) (ht : 0 < t) (hmus : 0 < mus) (hks : 0 < ks) (hRs : 0 < Rs)
    (hchis : 0 < chis) (hdps : 0 < dps) (hAs : 0 < As)
    (hne : mus * (Rs + Rs * (√(1 + 4 * (mus * chis / (2 * ks * As ^ 2 * dps)) * t / (mus * Rs / (As * dps)) ^ 2) - 1)) ≠ 0) :
    deriv (fun t ↦ ks * Rs * (√(1 + 4 * (mus * chis / (2 * ks * As ^ 2 * dps)) * t / (mus * Rs / (As * dps)) ^ 2) - 1)) t = chis * dps / (mus * (Rs + Rs * (√(1 + 4 * (mus * chis / (2 * ks * As ^ 2 * dps)) * t / (mus * Rs / (As * dps)) ^ 2) - 1))) := by
  have hder : HasDerivAt (fun t ↦ ks * Rs * (√(1 + 4 * (mus * chis / (2 * ks * As ^ 2 * dps)) * t / (mus * Rs / (As * dps)) ^ 2) - 1)) _ t :=
    ((((((hasDerivAt_id' _).const_mul (4 * (mus * chis / (2 * ks * As ^ 2 * dps)))).div_const ((mus * Rs / (As * dps)) ^ 2)).const_add 1).sqrt (by positivity)).sub_const 1).const_mul (ks * Rs)
  rw [hder.deriv]
  grind

/-- The flow rate Q = 1/√(a² + 4·b·t) satisfies dQ/dt = −2·b·Q³. -/
theorem flow_rate_satisfies_cubic_decay_equation (a b t : ℝ) (ha : 0 < a) (hb : 0 < b) (ht : 0 < t) :
    deriv (fun t ↦ 1 / √(a ^ 2 + 4 * b * t)) t = (-2) * b * (1 / √(a ^ 2 + 4 * b * t)) ^ 3 := by
  have hder : HasDerivAt (fun t ↦ 1 / √(a ^ 2 + 4 * b * t)) _ t :=
    (hasDerivAt_const _ 1).fun_div ((((hasDerivAt_id' _).const_mul (4 * b)).const_add (a ^ 2)).sqrt (by positivity)) (by positivity)
  rw [hder.deriv]
  ring

/-- After a volume vp has passed, the time for a further volume v follows the filtration law with a replaced by a + 2·b·vp and b unchanged. -/
theorem prefiltered_volume_shifts_linear_coefficient (a b v vp : ℝ) (ha : 0 < a) (hb : 0 < b) (hv : 0 < v) (hvp : 0 < vp) :
    a * (vp + v) + b * (vp + v) ^ 2 - (a * vp + b * vp ^ 2) = (a + 2 * b * vp) * v + b * v ^ 2 := by
  ring

/-- The inverse flow rate through the membrane and a cake of thickness chis·vp/As equals a + 2·b·vp, with the cake-model values of a and b. -/
theorem inverse_flow_rate_with_initial_cake (vp mus ks Rs chis dps As : ℝ) (hvp : 0 < vp) (hmus : 0 < mus) (hks : 0 < ks)
    (hRs : 0 < Rs) (hchis : 0 < chis) (hdps : 0 < dps) (hAs : 0 < As) :
    mus * (Rs + chis * vp / (As * ks)) / (As * dps) = mus * Rs / (As * dps) + 2 * (mus * chis / (2 * ks * As ^ 2 * dps)) * vp := by
  ring

/-- Let the second sample start at filtrate volume v1, and add eta·v·(v − v0)·(v − v1)·(v − v1 − v0) to the filtration time at each volume v. The sample then takes v0·(a + 2·b·v1 + b·v0), independently of eta. -/
theorem quartic_perturbation_preserves_second_sample_time (a b v0 v1 eta : ℝ) (ha : 0 < a) (hb : 0 < b) (hv0 : 0 < v0) (hv1 : 0 < v1)
    (heta : 0 < eta) :
    a * (v1 + v0) + b * (v1 + v0) ^ 2 + eta * (v1 + v0) * (v1 + v0 - v0) * (v1 + v0 - v1) * (v1 + v0 - v1 - v0) - (a * v1 + b * v1 ^ 2 + eta * v1 * (v1 - v0) * (v1 - v1) * (v1 - v1 - v0)) = v0 * (a + 2 * b * v1 + b * v0) := by
  ring

/-- The inverse plugging fraction, written as (1 + y + y·(y + 2)/(4·ths))/y, equals 1 + 1/(2·ths) + 1/y + y/(4·ths). -/
theorem inverse_plugging_fraction_in_resistance_ratio (y ths : ℝ) (hy : 0 < y) (hths : 0 < ths) :
    (1 + y + y * (y + 2) / (4 * ths)) / y = 1 + 1 / (2 * ths) + 1 / y + y / (4 * ths) := by
  field_simp
  ring

end TheSiltDensityIndexAndThe
